import Mathlib

/-!
# The boundary cubic in the variational re-expansion of the quartic oscillator

The ground-state energy of H = p²/2 + ω²r²/2 + gr⁴ (g > 0, ħ = mass = 1) is re-expanded in δ using H_δ = p²/2 + [Ω² + δ(ω² − Ω²)]r²/2 + δgr⁴, with trial frequency Ω. Its strong-coupling coefficients then involve F(ζ), the lowest eigenvalue of p²/2 + ζr²/2 + r⁴, at ζ = s^(2/3)(1 − δ)δ^(−2/3), where s = Ω³/g. As a premise, F is analytic for |arg ζ| < 2π/3. On the edges of this sector ζ³ is positive, so their images in the δ plane obey the cubic (1 − δ)³ = tδ², with t = ζ³/s² > 0.

The theorems factor this cubic. The symbol x is δ, restricted here to positive real values. The symbol d is the cubic's positive real root, so that t = (1 − d)³/d².
-/

open Real

namespace TheBoundaryCubicInTheVariational

/-- For positive x and d, with t = (1 − d)³/d², the cubic (1 − x)³ − tx² equals −(x − d) times the quadratic x² − (3 − t − d)x + 1/d, whose constant term is the reciprocal of the root d. -/
theorem boundary_cubic_factors_at_positive_root (x d : ℝ) (hx : 0 < x) (hd : 0 < d) :
    (1 - x) ^ 3 - (1 - d) ^ 3 / d ^ 2 * x ^ 2 = (-(x - d)) * (x ^ 2 - (3 - (1 - d) ^ 3 / d ^ 2 - d) * x + 1 / d) := by
  field_simp
  ring

/-- At t = 27/4 and for positive x, the cubic (1 − x)³ − tx² factors as −(x + 2)²(x − 1/4). -/
theorem boundary_cubic_has_squared_factor_at_27_over_4 (x : ℝ) (hx : 0 < x) :
    (1 - x) ^ 3 - 27 / 4 * x ^ 2 = (-(x + 2) ^ 2) * (x - 1 / 4) := by
  ring

end TheBoundaryCubicInTheVariational
